import Mathlib

/-!
# Thermionic emission over grain boundaries: linear response and Arrhenius slope of the mobility

In a film of identical grains of length L, nondegenerate electrons of effective mass m* cross grain boundaries by thermionic emission. In both theorems b is the barrier height E_b, an energy.

The one-way flux over a barrier B is proportional to exp(−B/kT). A voltage V per boundary lowers the barrier from one side by s·eV and raises it from the other by (1 − s)·eV, with e the elementary charge. In the first theorem t is the thermal energy kT, y is the energy eV, and s is the fraction of the voltage that lowers the barrier.

The mobility is taken as μ = eL·exp(−E_b/kT)/√(2πm*kT), with L, m* and E_b independent of temperature. In the second theorem y is instead the inverse thermal energy 1/kT, so μ is a constant times √y·exp(−y·b).
-/

open Real

namespace ThermionicEmissionOverGrainBoundariesLinear

/-- For positive b, t and s, the difference between the forward and backward Boltzmann factors has derivative exp(−b/t)/t with respect to y = eV at zero voltage. This value does not depend on the fraction s. -/
theorem net_flux_factor_slope_at_zero_bias_independent_of_voltage_split (b t s : ℝ) (hb : 0 < b) (ht : 0 < t) (hs : 0 < s) :
    deriv (fun y ↦ exp ((-(b - s * y)) / t) - exp ((-(b + (1 - s) * y)) / t)) 0 = exp ((-b) / t) / t := by
  have hder : HasDerivAt (fun y ↦ exp ((-(b - s * y)) / t) - exp ((-(b + (1 - s) * y)) / t)) _ 0 :=
    ((((hasDerivAt_id' _).const_mul s).const_sub b).fun_neg.div_const t).exp.fun_sub ((((hasDerivAt_id' _).const_mul (1 - s)).const_add b).fun_neg.div_const t).exp
  rw [hder.deriv]
  ring

/-- For positive y and b, the logarithm of the mobility factor √y·exp(−y·b) has derivative 1/(2y) − b with respect to y = 1/kT. That is, its Arrhenius slope is kT/2 − E_b. -/
theorem log_mobility_factor_slope_against_inverse_thermal_energy (y b : ℝ) (hy : 0 < y) (hb : 0 < b) :
    deriv (fun y ↦ log (√y * exp ((-y) * b))) y = 1 / (2 * y) - b := by
  have hder : HasDerivAt (fun y ↦ log (√y * exp ((-y) * b))) _ y :=
    (((hasDerivAt_id' _).sqrt (by positivity)).fun_mul ((hasDerivAt_id' _).fun_neg.mul_const b).exp).log (by positivity)
  rw [hder.deriv]
  field_simp
  rw [Real.sq_sqrt (by positivity)]
  ring

end ThermionicEmissionOverGrainBoundariesLinear
